import Mathlib

/-!
# Two identities for the partial waves of a two-electron ion

Two nonrelativistic electrons in a singlet S state are bound to a fixed nucleus of charge Z, their repulsion being treated as a perturbation. Lengths are in units of 1/Z bohr, energies in Z² hartree. Functions are expanded in Legendre polynomials of the angle between the electrons; for partial wave l, nu = l + ½.

With r₊ and r₋ the larger and smaller electron–nucleus distances, x = ln(r₊/r₋) and ρ = √(r₊r₋). The cusp function, half the interelectronic distance, has the Legendre coefficient −ρ q exp(−nu·x)/[2(nu² − 1)], where q = nu·sinh x + cosh x.

The symbol ra is one electron's distance from the nucleus. That electron's contribution to the unperturbed excitation energy is bounded below by nu²/(2ra²) − 1/ra + ½. The terms are the centrifugal energy plus Hardy's bound on the radial kinetic energy, the nuclear attraction, and minus the hydrogenic ground-state energy.
-/

open Real

namespace TwoIdentitiesForThePartialWaves

/-- For positive x and nu, the factor (nu·sinh x + cosh x)·exp(−nu·x) in the Legendre coefficient of the cusp function has the derivative −(nu² − 1)·exp(−nu·x)·sinh x with respect to x. -/
theorem deriv_cusp_partial_wave_factor (x nu : ℝ) (hx : 0 < x) (hnu : 0 < nu) :
    deriv (fun x ↦ (nu * sinh x + cosh x) * exp ((-nu) * x)) x = (-(nu ^ 2 - 1)) * exp ((-nu) * x) * sinh x := by
  have hder : HasDerivAt (fun x ↦ (nu * sinh x + cosh x) * exp ((-nu) * x)) _ x :=
    (((hasDerivAt_id' _).sinh.const_mul nu).fun_add (hasDerivAt_id' _).cosh).fun_mul ((hasDerivAt_id' _).const_mul (-nu)).exp
  rw [hder.deriv]
  ring

/-- For positive ra and nu, the expression nu²/(2ra²) − 1/ra + ½ in the one-electron energy bound equals (nu² − 1)/(2ra²) plus the square term ½(1/ra − 1)². -/
theorem one_electron_energy_bound_completed_square (ra nu : ℝ) (hra : 0 < ra) (hnu : 0 < nu) :
    nu ^ 2 / (2 * ra ^ 2) - 1 / ra + 1 / 2 = (nu ^ 2 - 1) / (2 * ra ^ 2) + (1 / ra - 1) ^ 2 / 2 := by
  ring

end TwoIdentitiesForThePartialWaves
